import Mathlib

/-!
# Chemical-potential window of a binary compound and closing temperature for GaN

A compound of A and B with fixed composition lies between two neighbouring phases on the convex hull. The atomic fractions of B are x in the compound and x1 and x2 in the neighbours; q0, q1 and q2 are the respective Gibbs energies per atom. dsym is the depth of the compound below the chord joining its neighbours, per atom, and Wsym is the width of the range of μ_B − μ_A in which the compound is stable. L is the span x2 − x1.

For GaN between condensed Ga and ideal N₂ gas, with constant formation enthalpy and entropy, the window closes at the temperature T* = T₀/(1 − ep). Here T₀ is the closing temperature at the reference pressure p₀, and ep = (k_B/2s) ln(p/p₀), where p is the N₂ pressure and s the entropy lost per formula unit on formation at p₀.
-/

open Real

namespace ChemicalPotentialWindowOfABinary

/-- The upper limit of μ_B − μ_A, set by the neighbour at x2, minus the lower limit, set by the neighbour at x1, equals the depth below the chord times (x2 − x1)/((x − x1)(x2 − x)). -/
theorem window_width_from_depth_below_chord (x x1 x2 q0 q1 q2 dsym Wsym : ℝ) (hx : 0 < x) (hx1 : 0 < x1) (hx2 : 0 < x2)
    (hq0 : 0 < q0) (hq1 : 0 < q1) (hq2 : 0 < q2) (hne : x2 - x1 ≠ 0)
    (hne1 : (x - x1) * (x2 - x) ≠ 0) (hne2 : x2 - x ≠ 0) (hne3 : x - x1 ≠ 0)
    (edsym : dsym = ((x2 - x) * q1 + (x - x1) * q2) / (x2 - x1) - q0)
    (eWsym : Wsym = dsym * (x2 - x1) / ((x - x1) * (x2 - x))) :
    (q2 - q0) / (x2 - x) - (q0 - q1) / (x - x1) = Wsym := by
  subst eWsym edsym
  field_simp
  ring

/-- For a compound midway in composition between its neighbours, the reciprocal distances to the two neighbours add up to 4/L, which is the ratio of window width to depth. -/
theorem width_to_depth_ratio_at_midpoint (L : ℝ) (hL : 0 < L) (hne : L * (1 + 0) ≠ 0) (hne1 : L * (1 - 0) ≠ 0) :
    2 / (L * (1 + 0)) + 2 / (L * (1 - 0)) = 4 / L := by
  ring

/-- In units of T₀, the closing temperature 1/(1 − ep) minus its first-order form 1 + ep is exactly ep²/(1 − ep). -/
theorem closing_temperature_first_order_remainder (ep : ℝ) (hep : 0 < ep) (hne : 1 - ep ≠ 0) :
    1 / (1 - ep) - 1 - ep = ep ^ 2 / (1 - ep) := by
  field_simp
  ring

end ChemicalPotentialWindowOfABinary
